import Mathlib

/-!
# Static bubble exponent and alloy-model vertex in dynamical mean-field theory

In dynamical mean-field theory, lattice susceptibilities follow from a bubble of Green functions and a local vertex, the self-energy's derivative with respect to the local Green function.

On the infinite-dimensional hypercubic lattice, the band energies at k and k+q are jointly Gaussian, with variance t² and correlation coefficient w, the mean of cos q_α over directions α. Their characteristic function is exp[−t²(b1² + b2² + 2·w·b1·b2)/2]. Its arguments b1 and b2 are integrated over positive values in the static bubble.

In the alloy model of a doped Mott insulator (infinite repulsion, opposite spin frozen), the self-energy at each Matsubara frequency is −p/G. The density per spin p is the temperature Tm times the frequency sum of the local Green function G. Here this sum has two terms, G1 and G2, taken as positive reals without convergence factors: p = Tm·(G1 + G2).
-/

open Real

namespace StaticBubbleExponentAndAlloyModel

/-- The quadratic form (b1² + b2² + 2·w·b1·b2)/2 in the exponent of the characteristic function separates into the squared sum b1 + b2 with coefficient (1 + w)/4 and the squared difference b1 − b2 with coefficient (1 − w)/4. -/
theorem gaussian_exponent_in_sum_and_difference_variables (b1 b2 w : ℝ) (hb1 : 0 < b1) (hb2 : 0 < b2) :
    (b1 ^ 2 + b2 ^ 2 + 2 * w * b1 * b2) / 2 = (1 + w) * (b1 + b2) ^ 2 / 4 + (1 - w) * (b1 - b2) ^ 2 / 4 := by
  ring

/-- With p = Tm·(G1 + G2), the derivative of the self-energy −p/G1 with respect to the Green function G1 at the same frequency, at fixed G2, is p/G1² − Tm/G1. -/
theorem alloy_vertex_diagonal_element_two_frequencies (G1 G2 Tm : ℝ) (hG1 : 0 < G1) (hG2 : 0 < G2) (hTm : 0 < Tm) :
    deriv (fun G1 ↦ (-Tm) * (G1 + G2) / G1) G1 = Tm * (G1 + G2) / G1 ^ 2 - Tm / G1 := by
  have hder : HasDerivAt (fun G1 ↦ (-Tm) * (G1 + G2) / G1) _ G1 :=
    (((hasDerivAt_id' _).add_const G2).const_mul (-Tm)).fun_div (hasDerivAt_id' _) (by positivity)
  rw [hder.deriv]
  field_simp
  ring

/-- With p = Tm·(G1 + G2), the derivative of the self-energy −p/G1 with respect to the Green function G2 at the other frequency, at fixed G1, is −Tm/G1. -/
theorem alloy_vertex_off_diagonal_element_two_frequencies (G1 G2 Tm : ℝ) (hG1 : 0 < G1) (hG2 : 0 < G2) (hTm : 0 < Tm) :
    deriv (fun G2 ↦ (-Tm) * (G1 + G2) / G1) G2 = (-Tm) / G1 := by
  have hder : HasDerivAt (fun G2 ↦ (-Tm) * (G1 + G2) / G1) _ G2 :=
    (((hasDerivAt_id' _).const_add G1).const_mul (-Tm)).div_const G1
  rw [hder.deriv]
  ring

end StaticBubbleExponentAndAlloyModel
